import Mathlib

/-!
# Leimkuhler–Matthews scheme: prefactor of the stationary bias and slope of a Morse potential

At infinite friction, the BAOAB Langevin integrator with time step hh, mass mm and thermal energy kt = k_BT becomes the Leimkuhler–Matthews scheme for Brownian dynamics. The product mutau = μτ of mobility and Brownian step then equals hh²/(2·mm). Under smoothness, growth and stationarity premises, the leading stationary bias of an observable g in a potential U is −δ²/(24·kt)·⟨U_ijk f_ijk⟩. Here δ = kt·mutau, subscripts are summed partial derivatives, ⟨ ⟩ is the canonical average, and f solves ∇²f − ∇U·∇f/kt = g − ⟨g⟩. This bias formula is background and is not proved here.

As an example, the HCl bond is modelled by the reduced Morse potential V = U/kt = bb·(1 − u)², with u = exp(−aa·xm). Here xm is the extension from the equilibrium length, aa the range parameter (an inverse length), and bb the well depth divided by kt.
-/

open Real

namespace LeimkuhlerMatthewsSchemePrefactorOfThe

/-- If μτ = h²/(2m), the prefactor (k_BT·μτ)²/(24·k_BT) of the leading stationary bias equals k_BT·h⁴/(96·m²). -/
theorem bias_prefactor_in_terms_of_baoab_step (hh mm kt mutau : ℝ) (hhh : 0 < hh) (hmm : 0 < mm) (hkt : 0 < kt)
    (emutau : mutau = hh ^ 2 / (2 * mm)) :
    (kt * mutau) ^ 2 / (24 * kt) = kt * hh ^ 4 / (96 * mm ^ 2) := by
  subst emutau
  field_simp
  ring

/-- At a positive extension xm, and for positive aa and bb, the derivative of the reduced Morse potential bb·(1 − exp(−aa·xm))² with respect to xm is 2·aa·bb·(u − u²), where u = exp(−aa·xm). -/
theorem reduced_morse_potential_derivative_at_positive_extension (aa bb xm u : ℝ) (haa : 0 < aa) (hbb : 0 < bb) (hxm : 0 < xm) (eu : u = exp ((-aa) * xm)) :
    deriv (fun xm ↦ bb * (1 - exp ((-aa) * xm)) ^ 2) xm = 2 * aa * bb * (u - u ^ 2) := by
  subst eu
  have hder : HasDerivAt (fun xm ↦ bb * (1 - exp ((-aa) * xm)) ^ 2) _ xm :=
    ((((hasDerivAt_id' _).const_mul (-aa)).exp.const_sub 1).fun_pow 2).const_mul bb
  rw [hder.deriv]
  ring

end LeimkuhlerMatthewsSchemePrefactorOfThe
